# The exchange integral of a positive semidefinite interaction is bounded by the on-site strength and the absolute orbital overlap

When an electron is promoted from an occupied orbital \(i\) to an empty orbital \(a\), the excited state can be a spin singlet or a spin triplet. For a closed-shell reference, and with this single transition kept, the two energies differ by \(2K\), where \(K\) is the exchange integral of the transition density \(i(x)a(x)\). If the orbitals hardly overlap, as in a charge-transfer excitation, the splitting is expected to be small. A code that stores orbitals and interaction on a grid can ask how small it must be before the double sum for \(K\) is evaluated.

## Three upper bounds on the exchange integral

Let \(x\) and \(y\) run over a finite grid, let \(i\) and \(a\) be real functions on it, and let \(v(x,y)\) be a real interaction matrix. Write

\[
\rho(x)=i(x)a(x),\qquad
K=\sum_{x,y}\rho(x)\,v(x,y)\,\rho(y),\qquad
S=\sum_x|\rho(x)| .
\]

The number \(S\) is the absolute overlap of the two orbitals. Unlike the ordinary overlap \(\sum_x\rho(x)\), it does not vanish merely because the orbitals are orthogonal. Let \(M\) be any number with \(v(x,x)\le M\) at every grid point, for instance the largest diagonal entry.

If \(v\) is positive semidefinite, then

\[
K\le M S^2 .
\]

If the entries of \(v\) are also nonnegative and the orbitals are orthogonal, the bound is halved:

\[
2K\le M S^2 .
\]

If the orbitals are in addition normalised, then \(2K\le M\): in this one-transition model, the bare singlet-triplet splitting does not exceed the largest on-site repulsion.

## Screening transitions and checking a kernel

The double sum for \(K\) takes a number of operations that grows with the square of the grid size when \(v\) is a dense matrix. The sum for \(S\) takes one pass over the grid. A code that neglects the exchange integral of weakly overlapping pairs can use the first bound to limit the error in each such integral. Positive semidefiniteness says directly that \(K\ge 0\), with \(\rho\) as the test vector, so setting \(K\) to zero changes it by at most \(MS^2\).

The bound is also a consistency check. If a computed \(K\) exceeds \(MS^2\) by more than rounding can account for, then the matrix is not positive semidefinite, \(M\) is not a bound on its diagonal, or \(K\) or \(S\) has been computed incorrectly, for instance with inconsistent weights. Passing the check does not establish that the kernel is correct.

Quadrature weights \(\omega(x)>0\) can be absorbed into the orbitals. If \(\varphi_i\) and \(\varphi_a\) are the orbital values at the grid points, put \(i(x)=\sqrt{\omega(x)}\,\varphi_i(x)\) and \(a(x)=\sqrt{\omega(x)}\,\varphi_a(x)\). Then \(\rho(x)\) carries one factor \(\omega(x)\), normalisation reads \(\sum_x i(x)^2=1\), and \(v(x,y)\) remains an energy.

## From the energy of two point charges to the bounds

Place unit charges at \(x\) and \(y\), with equal or opposite signs. Positive semidefiniteness makes both quadratic forms nonnegative, and \(v\) is symmetric, so

\[
v(x,x)+v(y,y)\pm 2v(x,y)\ge 0 .
\]

Hence

\[
|v(x,y)|\le\tfrac12\bigl(v(x,x)+v(y,y)\bigr)\le M .
\]

A bound on the diagonal therefore controls every entry. Bounding \(K\) term by term gives

\[
K\le\sum_{x,y}|\rho(x)|\,|v(x,y)|\,|\rho(y)|
\le M\sum_{x,y}|\rho(x)|\,|\rho(y)|=MS^2 .
\]

For the halved bound, fix \(x\) and \(y\) and set \(p=\rho(x)\rho(y)\). Now \(0\le v(x,y)\le M\). If \(p\ge0\), then \(v(x,y)p\le Mp\). If \(p\le0\), then \(v(x,y)p\le0\). Both cases are contained in

\[
v(x,y)\,p\le\frac M2\bigl(|p|+p\bigr).
\]

Summing over both grid points gives

\[
K\le\frac M2 S^2+\frac M2\Bigl(\sum_x\rho(x)\Bigr)^2=\frac M2S^2,
\]

because orthogonality means \(\sum_x\rho(x)=0\).

For normalised orbitals, \((|i(x)|-|a(x)|)^2\ge0\) gives \(|i(x)a(x)|\le\frac12(i(x)^2+a(x)^2)\). Summation gives \(S\le1\), and hence \(S^2\le1\). A normalised orbital needs at least one grid point, and there \(0\le v(x,x)\le M\), so \(M\ge0\). It follows that \(2K\le MS^2\le M\).

### Two sites that attain the bounds

Take two sites, numbered 0 and 1, with on-site strength \(U\) and inter-site strength \(w\). For a charge pattern \(z\), the quadratic form is

\[
\frac{U+w}{2}(z_0+z_1)^2+\frac{U-w}{2}(z_0-z_1)^2,
\]

which is nonnegative when \(|w|\le U\). Let \(i=(c,c)\) be the bonding and \(a=(c,-c)\) the antibonding orbital, with \(2c^2=1\). Then \(\rho=(\frac12,-\frac12)\), \(S=1\), and

\[
2K=2\left(\frac U4+\frac U4-\frac{2w}{4}\right)=U-w .
\]

For \(U\ge0\), the choice \(w=-U\) gives \(K=U=MS^2\), so the first bound is attained. The choice \(w=0\) gives \(2K=U=MS^2=M\), which attains the other two.

### A kernel whose diagonal has been set to zero

Suppose that positive semidefiniteness is dropped and a code sets the singular diagonal of a repulsive kernel to zero. On two sites this can give

\[
v=\begin{pmatrix}0&1\\1&0\end{pmatrix},\qquad M=0 .
\]

With \(i=a=(c,c)\) and \(2c^2=1\), which the first bound allows although equal orbitals do not describe an excitation, \(\rho=(\frac12,\frac12)\) and \(S=1\). Then \(K=\frac12\), while \(MS^2=0\). The example violates the entrywise condition \(|v(x,y)|\le M\), and that condition is all that the derivation of the first bound takes from positive semidefiniteness.

## Lean source for the bounds and the two-site example

```lean
import Mathlib

open Matrix

namespace ExchangeSplittingBound

variable {X : Type*} [Fintype X]

/-- The exchange integral of the transition density `i(x) a(x)` with the interaction `v`. -/
def exchange (v : Matrix X X ℝ) (i a : X → ℝ) : ℝ :=
  ∑ x, ∑ y, i x * a x * v x y * (i y * a y)

/-- The absolute overlap `S` of two orbitals, the sum of `|i(x) a(x)|` over the grid. -/
def absOverlap (i a : X → ℝ) : ℝ := ∑ x, |i x * a x|

/-- The interaction on two sites with on-site strength `U` and inter-site strength `w`. -/
def dimer (U w : ℝ) : Matrix (Fin 2) (Fin 2) ℝ := !![U, w; w, U]

/-- A constant interaction `c` acting on a density `f` sees only the total charge of `f`. -/
theorem sum_constant_kernel (c : ℝ) (f : X → ℝ) :
    ∑ x, ∑ y, c * (f x * f y) = c * (∑ x, f x) ^ 2 := by
  rw [sq, Finset.sum_mul_sum]
  simp only [Finset.mul_sum]

/-- If a positive semidefinite interaction has on-site values at most `M`, then its value
between any two sites is at most `M` in magnitude. -/
theorem abs_kernel_le {v : Matrix X X ℝ} (hv : v.PosSemidef) {M : ℝ}
    (hM : ∀ x, v x x ≤ M) (x y : X) : |v x y| ≤ M := by
  classical
  have hs : v y x = v x y := by simpa using hv.1.apply x y
  -- the energies of two equal and of two opposite point charges are nonnegative
  have h1 := hv.dotProduct_mulVec_nonneg (Pi.single x 1 + Pi.single y 1)
  have h2 := hv.dotProduct_mulVec_nonneg (Pi.single x 1 - Pi.single y 1)
  simp only [star_trivial, Matrix.mulVec_add, add_dotProduct, dotProduct_add,
    single_dotProduct, Matrix.mulVec_single_one, Matrix.col_apply, one_mul] at h1
  simp only [star_trivial, Matrix.mulVec_sub, sub_dotProduct, dotProduct_sub,
    single_dotProduct, Matrix.mulVec_single_one, Matrix.col_apply, one_mul] at h2
  have hx := hM x
  have hy := hM y
  exact abs_le.mpr ⟨by linarith, by linarith⟩

/-- For a positive semidefinite interaction with on-site values at most `M`, the exchange
integral is at most `M` times the square of the absolute overlap of the two orbitals. -/
theorem exchange_le {v : Matrix X X ℝ} (hv : v.PosSemidef) {M : ℝ}
    (hM : ∀ x, v x x ≤ M) (i a : X → ℝ) :
    exchange v i a ≤ M * absOverlap i a ^ 2 := by
  unfold exchange absOverlap
  rw [← sum_constant_kernel]
  refine Finset.sum_le_sum fun x _ => Finset.sum_le_sum fun y _ => ?_
  calc i x * a x * v x y * (i y * a y)
      ≤ |i x * a x * v x y * (i y * a y)| := le_abs_self _
    _ = |v x y| * (|i x * a x| * |i y * a y|) := by
        rw [abs_mul (i x * a x * v x y), abs_mul (i x * a x) (v x y)]
        ring
    _ ≤ M * (|i x * a x| * |i y * a y|) :=
        mul_le_mul_of_nonneg_right (abs_kernel_le hv hM x y) (by positivity)

/-- For orthogonal orbitals and a positive semidefinite interaction with nonnegative entries
and on-site values at most `M`, already twice the exchange integral is at most `M` times the
square of the absolute overlap. -/
theorem two_exchange_le_of_orthogonal {v : Matrix X X ℝ} (hv : v.PosSemidef)
    (hpos : ∀ x y, 0 ≤ v x y) {M : ℝ} (hM : ∀ x, v x x ≤ M) {i a : X → ℝ}
    (horth : ∑ x, i x * a x = 0) :
    2 * exchange v i a ≤ M * absOverlap i a ^ 2 := by
  -- only pairs of sites where the transition density has equal signs can raise the energy
  have key : exchange v i a ≤ ∑ x, ∑ y, (M / 2 * (|i x * a x| * |i y * a y|)
      + M / 2 * ((i x * a x) * (i y * a y))) := by
    unfold exchange
    refine Finset.sum_le_sum fun x _ => Finset.sum_le_sum fun y _ => ?_
    have hvM : v x y ≤ M := (le_abs_self _).trans (abs_kernel_le hv hM x y)
    have h0 := hpos x y
    rw [← abs_mul (i x * a x) (i y * a y)]
    rcases le_total 0 ((i x * a x) * (i y * a y)) with hp | hp
    · rw [abs_of_nonneg hp]
      have h := mul_le_mul_of_nonneg_right hvM hp
      linarith
    · rw [abs_of_nonpos hp]
      have h := mul_nonpos_of_nonneg_of_nonpos h0 hp
      linarith
  simp only [Finset.sum_add_distrib] at key
  rw [sum_constant_kernel (M / 2) (fun x => |i x * a x|),
    sum_constant_kernel (M / 2) (fun x => i x * a x), horth] at key
  unfold absOverlap
  linarith

/-- The absolute overlap of two normalised orbitals is at most one. -/
theorem absOverlap_le_one {i a : X → ℝ} (hi : ∑ x, i x ^ 2 = 1) (ha : ∑ x, a x ^ 2 = 1) :
    absOverlap i a ≤ 1 := by
  calc absOverlap i a ≤ ∑ x, (i x ^ 2 + a x ^ 2) / 2 :=
        Finset.sum_le_sum fun x _ => by
          rw [abs_mul]
          nlinarith [sq_nonneg (|i x| - |a x|), sq_abs (i x), sq_abs (a x)]
    _ = 1 := by
        rw [← Finset.sum_div, Finset.sum_add_distrib, hi, ha]
        norm_num

/-- For orthonormal orbitals and a positive semidefinite interaction with nonnegative entries
and on-site values at most `M`, the bare exchange splitting `2K` is at most `M`. -/
theorem splitting_le_onsite {v : Matrix X X ℝ} (hv : v.PosSemidef)
    (hpos : ∀ x y, 0 ≤ v x y) {M : ℝ} (hM : ∀ x, v x x ≤ M) {i a : X → ℝ}
    (hi : ∑ x, i x ^ 2 = 1) (ha : ∑ x, a x ^ 2 = 1) (horth : ∑ x, i x * a x = 0) :
    2 * exchange v i a ≤ M := by
  -- a normalised orbital needs at least one grid point, so `M` is nonnegative
  have hM0 : 0 ≤ M := by
    rcases isEmpty_or_nonempty X with hX | ⟨⟨x⟩⟩
    · simp at hi
    · exact (hpos x x).trans (hM x)
  have hS0 : 0 ≤ absOverlap i a := Finset.sum_nonneg fun x _ => abs_nonneg _
  have hS : absOverlap i a ^ 2 ≤ 1 := pow_le_one₀ hS0 (absOverlap_le_one hi ha)
  have h := two_exchange_le_of_orthogonal hv hpos hM horth
  have h' := mul_le_mul_of_nonneg_left hS hM0
  linarith

/-- The two-site interaction is positive semidefinite when the inter-site strength does not
exceed the on-site strength in magnitude. -/
theorem dimer_posSemidef {U w : ℝ} (h : |w| ≤ U) : (dimer U w).PosSemidef := by
  obtain ⟨h1, h2⟩ := abs_le.mp h
  refine Matrix.PosSemidef.of_dotProduct_mulVec_nonneg
    (Matrix.IsHermitian.ext fun i j => ?_) fun z => ?_
  · fin_cases i <;> fin_cases j <;> simp [dimer]
  · -- the even and odd charge patterns diagonalise the interaction
    have e : star z ⬝ᵥ dimer U w *ᵥ z
        = (U + w) / 2 * (z 0 + z 1) ^ 2 + (U - w) / 2 * (z 0 - z 1) ^ 2 := by
      simp [dimer, Matrix.mulVec, dotProduct, Fin.sum_univ_two]
      ring
    rw [e]
    exact add_nonneg (mul_nonneg (by linarith) (sq_nonneg _))
      (mul_nonneg (by linarith) (sq_nonneg _))

/-- The normalised bonding and antibonding orbitals of two sites have absolute overlap one,
and their bare exchange splitting `2K` is the on-site minus the inter-site strength. -/
theorem dimer_splitting (U w : ℝ) {c : ℝ} (hc : 2 * c ^ 2 = 1) :
    absOverlap ![c, c] ![c, -c] = 1 ∧
      2 * exchange (dimer U w) ![c, c] ![c, -c] = U - w := by
  constructor
  · simp [absOverlap, Fin.sum_univ_two]
    linear_combination hc
  · simp [exchange, dimer, Fin.sum_univ_two]
    linear_combination (U - w) * (2 * c ^ 2 + 1) * hc

/-- For the normalised bonding and antibonding orbitals of two sites, `K = U S²` when the
inter-site strength is `-U`, and `2K = U S²` when it is zero. -/
theorem bounds_attained (U : ℝ) {c : ℝ} (hc : 2 * c ^ 2 = 1) :
    exchange (dimer U (-U)) ![c, c] ![c, -c] = U * absOverlap ![c, c] ![c, -c] ^ 2 ∧
      2 * exchange (dimer U 0) ![c, c] ![c, -c] = U * absOverlap ![c, c] ![c, -c] ^ 2 := by
  obtain ⟨hS, h1⟩ := dimer_splitting U (-U) hc
  obtain ⟨_, h2⟩ := dimer_splitting U 0 hc
  rw [hS]
  constructor <;> linarith

end ExchangeSplittingBound
```

```lean
#print axioms ExchangeSplittingBound.two_exchange_le_of_orthogonal
#print axioms ExchangeSplittingBound.splitting_le_onsite
#print axioms ExchangeSplittingBound.dimer_posSemidef
#print axioms ExchangeSplittingBound.bounds_attained
```

```
'ExchangeSplittingBound.two_exchange_le_of_orthogonal' depends on axioms: [propext, Classical.choice, Quot.sound]
'ExchangeSplittingBound.splitting_le_onsite' depends on axioms: [propext, Classical.choice, Quot.sound]
'ExchangeSplittingBound.dimer_posSemidef' depends on axioms: [propext, Classical.choice, Quot.sound]
'ExchangeSplittingBound.bounds_attained' depends on axioms: [propext, Classical.choice, Quot.sound]
```

## The physical quantities in the Lean statements

The finite type `X` is the grid, and an orbital is a function `X → ℝ`. The interaction is a `Matrix X X ℝ`. The definition `exchange v i a` is \(K\), without the spin factor 2, and `absOverlap i a` is \(S\). There are no separate quadrature weights.

The hypothesis `v.PosSemidef` contains both the symmetry of the real matrix and the nonnegativity of its quadratic form. Physically, no real charge pattern on the grid has negative interaction energy. The hypothesis `hM` says that `M` bounds the diagonal from above; `M` need not be the maximum. A diagonal entry \(v(x,x)\) stands for the strength with which a charge in one grid cell interacts with itself, a value that the discretisation or the lattice model supplies.

The theorem `exchange_le` states \(K\le MS^2\) for arbitrary real orbitals, which may be unnormalised, non-orthogonal or equal. In `two_exchange_le_of_orthogonal`, `hpos` adds that the interaction is nowhere attractive, and `horth` is orthogonality. The theorem `splitting_le_onsite` further assumes the normalisations `hi` and `ha`, and concludes \(2K\le M\).

For the two-site matrix `dimer U w`, `dimer_posSemidef` gives positive semidefiniteness under \(|w|\le U\). The theorem `dimer_splitting` gives \(S=1\) and \(2K=U-w\), with `hc` fixing the normalisation of the orbitals. The equalities in `bounds_attained` hold for every real \(U\); they are cases of equality in the general bounds when \(U\ge0\), since only then is the kernel positive semidefinite.

## How the lemmas carry the derivation

The lemma `sum_constant_kernel` factorises a double sum into the square of a single sum. It is used for \(|\rho|\), where it produces \(S^2\), and for \(\rho\), where it produces the square of the ordinary overlap.

In `abs_kernel_le`, the test vectors are the sum and difference of two `Pi.single` vectors, which are the two point-charge patterns. The facts `h1` and `h2` are the resulting inequalities, `hs` is the symmetry of \(v\), and `linarith` combines them with the diagonal bounds.

The proof of `exchange_le` first writes \(MS^2\) as a double sum, so that `Finset.sum_le_sum` can compare the two sides term by term. Its `calc` block passes to the absolute value, factorises it, and applies the entrywise bound.

In `two_exchange_le_of_orthogonal`, the intermediate statement `key` is the summed inequality with \(\frac M2(|p|+p)\). The split by `le_total` treats the two signs of \(p\). After factorisation, `horth` removes the term with the ordinary overlap.

The lemma `absOverlap_le_one` gives `nlinarith` the square \((|i(x)|-|a(x)|)^2\). The proof of `splitting_le_onsite` then establishes \(M\ge0\) and multiplies \(S^2\le1\) by \(M\). In `dimer_posSemidef`, the equation `e` is the decomposition into even and odd charge patterns. The proof of `dimer_splitting` expands the two-site sums and uses `linear_combination` to insert \(2c^2=1\), and `bounds_attained` substitutes the two values of \(w\).

## What the bounds guarantee for a calculation

For any finite grid and any real matrix and orbitals that meet the hypotheses, the inequalities hold with the stated constants. They contain no unspecified prefactor and no assumption about grid spacing or dimension. The theorems bound \(K\) from above only, and they concern real numbers, so a floating-point comparison needs a tolerance.

Whether a particular discretised Coulomb matrix is positive semidefinite has to be established separately. The sign condition also needs attention. A nonzero periodic kernel whose zero-wavevector component has been removed has rows that sum to zero, so some of its entries are negative. If it is positive semidefinite, the first bound applies to it, but the hypotheses of the halved bound fail.

The identification of \(2K\) with a singlet-triplet splitting belongs to the one-transition model with a closed-shell reference and without coupling to de-excitations. In a full Bethe-Salpeter calculation, transitions mix, and the singlet and triplet eigenvectors can differ. Complex orbitals, such as Bloch functions at a general wavevector, would need a version with complex conjugation.

The bounds can also be loose. On a three-dimensional grid of spacing \(h\), the cell-averaged Coulomb self-interaction grows as \(1/h\), while \(S\) and \(K\) approach finite values for smooth, localised orbitals. The estimate \(MS^2\) is therefore most informative on coarse grids and in lattice models, where the on-site strength is a fixed physical parameter.
